import Mathlib

/-!
# Sensitivity of reflection and gain in a matched resistive-feedback amplifier

A linear ideal transconductor (transconductance gm) with source resistor Rs and drain-to-gate resistor RF works between a generator and a load of real impedance Z0. With g = Z0/(1/gm + Rs) (gg) and r = RF/Z0 (rr), the circuit equations give the reflection S11 = (r − g)/(r + g + 2) and the gain −S21 = 2(gr − 1)/(r + g + 2), which equals |S21| for gr > 1. These formulas are taken as premises. Both ports are matched when r = g = r0. The symbol qq is r0, except in the two theorems on logarithmic gain sensitivity, where qq = r0 − 1. Further, aa = gm·Z0, rho = Rs/Z0, and geff is g expressed through them. When Z0 of a matched design is multiplied by k, tt = ln k and Ampk is the resulting −S21.
-/

open Real

namespace SensitivityOfReflectionAndGainIn

/-- For positive r and g, the derivative of the gain −S21 with respect to the normalized effective transconductance g, at fixed r, is 2(r + 1)²/(r + g + 2)². -/
theorem gain_deriv_wrt_transconductance (rr gg : ℝ) (hrr : 0 < rr) (hgg : 0 < gg) :
    deriv (fun gg ↦ 2 * (gg * rr - 1) / (rr + gg + 2)) gg = 2 * (rr + 1) ^ 2 / (rr + gg + 2) ^ 2 := by
  have hder : HasDerivAt (fun gg ↦ 2 * (gg * rr - 1) / (rr + gg + 2)) _ gg :=
    ((((hasDerivAt_id' _).mul_const rr).sub_const 1).const_mul 2).fun_div (((hasDerivAt_id' _).const_add rr).add_const 2) (by positivity)
  rw [hder.deriv]
  ring

/-- For positive r and g, the derivative of the gain −S21 with respect to the normalized feedback resistance r, at fixed g, is 2(g + 1)²/(r + g + 2)². -/
theorem gain_deriv_wrt_feedback_resistance (rr gg : ℝ) (hrr : 0 < rr) (hgg : 0 < gg) :
    deriv (fun rr ↦ 2 * (gg * rr - 1) / (rr + gg + 2)) rr = 2 * (gg + 1) ^ 2 / (rr + gg + 2) ^ 2 := by
  have hder : HasDerivAt (fun rr ↦ 2 * (gg * rr - 1) / (rr + gg + 2)) _ rr :=
    ((((hasDerivAt_id' _).const_mul gg).sub_const 1).const_mul 2).fun_div (((hasDerivAt_id' _).add_const gg).add_const 2) (by positivity)
  rw [hder.deriv]
  ring

/-- At the match r = g = r0 > 0, the sensitivity r·∂S11/∂r of the reflection is r0/(2(r0 + 1)). -/
theorem reflection_sensitivity_to_feedback_resistance_at_match (qq : ℝ) (hqq : 0 < qq) :
    qq * deriv (fun rr ↦ (rr - qq) / (rr + qq + 2)) qq = qq / (2 * (qq + 1)) := by
  have hder : HasDerivAt (fun rr ↦ (rr - qq) / (rr + qq + 2)) _ qq :=
    ((hasDerivAt_id' _).sub_const qq).fun_div (((hasDerivAt_id' _).add_const qq).add_const 2) (by positivity)
  rw [hder.deriv]
  field_simp
  ring

/-- At the match r = g = r0 > 0, the sensitivity g·∂S11/∂g of the reflection is −r0/(2(r0 + 1)). -/
theorem reflection_sensitivity_to_transconductance_at_match (qq : ℝ) (hqq : 0 < qq) :
    qq * deriv (fun gg ↦ (qq - gg) / (qq + gg + 2)) qq = (-qq) / (2 * (qq + 1)) := by
  have hder : HasDerivAt (fun gg ↦ (qq - gg) / (qq + gg + 2)) _ qq :=
    ((hasDerivAt_id' _).const_sub qq).fun_div (((hasDerivAt_id' _).const_add qq).add_const 2) (by positivity)
  rw [hder.deriv]
  field_simp
  ring

/-- At the match r = g = r0 > 1, with r0 written as qq + 1, the logarithmic gain sensitivity (g/|S21|)·∂|S21|/∂g is r0/(2(r0 − 1)). -/
theorem log_gain_sensitivity_to_transconductance_at_match (qq : ℝ) (hqq : 0 < qq)
    (hne : 2 * ((qq + 1) * (qq + 1) - 1) / (qq + 1 + (qq + 1) + 2) ≠ 0) :
    (qq + 1) * deriv (fun gg ↦ 2 * (gg * (qq + 1) - 1) / (qq + 1 + gg + 2)) (qq + 1) / (2 * ((qq + 1) * (qq + 1) - 1) / (qq + 1 + (qq + 1) + 2)) = (qq + 1) / (2 * qq) := by
  have hder : HasDerivAt (fun gg ↦ 2 * (gg * (qq + 1) - 1) / (qq + 1 + gg + 2)) _ (qq + 1) :=
    ((((hasDerivAt_id' _).mul_const (qq + 1)).sub_const 1).const_mul 2).fun_div (((hasDerivAt_id' _).const_add (qq + 1)).add_const 2) (by positivity)
  rw [hder.deriv]
  grind

/-- At the match r = g = r0 > 1, with r0 written as qq + 1, the logarithmic gain sensitivity (r/|S21|)·∂|S21|/∂r is r0/(2(r0 − 1)). -/
theorem log_gain_sensitivity_to_feedback_resistance_at_match (qq : ℝ) (hqq : 0 < qq)
    (hne : 2 * ((qq + 1) * (qq + 1) - 1) / (qq + 1 + (qq + 1) + 2) ≠ 0) :
    (qq + 1) * deriv (fun rr ↦ 2 * ((qq + 1) * rr - 1) / (rr + (qq + 1) + 2)) (qq + 1) / (2 * ((qq + 1) * (qq + 1) - 1) / (qq + 1 + (qq + 1) + 2)) = (qq + 1) / (2 * qq) := by
  have hder : HasDerivAt (fun rr ↦ 2 * ((qq + 1) * rr - 1) / (rr + (qq + 1) + 2)) _ (qq + 1) :=
    ((((hasDerivAt_id' _).const_mul (qq + 1)).sub_const 1).const_mul 2).fun_div (((hasDerivAt_id' _).add_const (qq + 1)).add_const 2) (by positivity)
  rw [hder.deriv]
  grind

/-- For positive aa and rho, the logarithmic sensitivity (aa/g)·∂g/∂aa of g = aa/(1 + aa·rho) is 1/(1 + aa·rho), that is, 1/(1 + gm·Rs). -/
theorem log_sensitivity_of_effective_transconductance_to_gm (aa rho geff : ℝ) (haa : 0 < aa) (hrho : 0 < rho) (egeff : geff = aa / (1 + aa * rho)) :
    aa * deriv (fun aa ↦ aa / (1 + aa * rho)) aa / geff = 1 / (1 + aa * rho) := by
  subst egeff
  have hder : HasDerivAt (fun aa ↦ aa / (1 + aa * rho)) _ aa :=
    (hasDerivAt_id' _).fun_div (((hasDerivAt_id' _).mul_const rho).const_add 1) (by positivity)
  rw [hder.deriv]
  field_simp
  ring

/-- When both terminations of a matched design are multiplied by k = exp(tt), so that g = r0·k and r = r0/k, the gain −S21 equals 2(r0² − 1)/(2 + r0(k + 1/k)). -/
theorem gain_with_scaled_terminations (qq tt Ampk : ℝ) (hqq : 0 < qq)
    (eAmpk : Ampk = 2 * (qq * exp tt * (qq * exp (-tt)) - 1) / (qq * exp (-tt) + qq * exp tt + 2)) :
    Ampk = 2 * (qq ^ 2 - 1) / (2 + qq * (exp tt + exp (-tt))) := by
  subst eAmpk
  simp only [Real.exp_add, Real.exp_sub, Real.exp_neg]
  field_simp
  ring

end SensitivityOfReflectionAndGainIn
